import Mathlib

/-!
# Barrier lowering by the drain in a short transistor

In a fully depleted n-channel MOSFET, the top of the source barrier has potential psi and couples to gate, back gate, source and drain through constant capacitances Cg, Cb, Cs, Cd with sum Csum. Mobile charge is neglected in the charge balance; q0 collects the fixed charge and work-function terms. Gate, back gate and drain are at vg, vb, vd relative to the source. The threshold vth is the gate voltage at which psi reaches the chosen value pt.

Electrons diffuse without recombination through a flat region of length len; y is the position, and n0 and n1 are the sheet densities at its source and drain ends.

For a model current in dimensionless form, vt is the threshold at zero drain voltage, s the barrier-lowering coefficient, uu = vg − vt + s·vd the overdrive, and b the constant in the factor 1 + b·vd·uu².
-/

open Real

namespace BarrierLoweringByTheDrainIn

/-- The barrier potential psi, given as the sum of q0 and the capacitance-weighted terminal voltages divided by the total capacitance, satisfies the charge balance at the barrier top. -/
theorem barrier_potential_satisfies_charge_balance (Cg Cb Cs Cd vb q0 vg vd Csum psi : ℝ) (hCg : 0 < Cg) (hCb : 0 < Cb) (hCs : 0 < Cs)
    (hCd : 0 < Cd) (hvb : 0 < vb) (hq0 : 0 < q0) (hvg : 0 < vg) (hvd : 0 < vd)
    (eCsum : Csum = Cg + Cb + Cs + Cd)
    (epsi : psi = (Cg * vg + Cb * vb + Cd * vd + q0) / Csum) :
    Cg * (vg - psi) + Cb * (vb - psi) - Cs * psi + Cd * (vd - psi) + q0 = 0 := by
  subst epsi eCsum
  field_simp
  ring

/-- When the gate is at the threshold voltage vth, which falls linearly with the drain voltage with slope −Cd/Cg, the barrier potential equals pt. -/
theorem barrier_potential_at_threshold (Cg Cb Cs Cd vb q0 pt vd Csum vth : ℝ) (hCg : 0 < Cg) (hCb : 0 < Cb) (hCs : 0 < Cs)
    (hCd : 0 < Cd) (hvb : 0 < vb) (hq0 : 0 < q0) (hpt : 0 < pt) (hvd : 0 < vd)
    (eCsum : Csum = Cg + Cb + Cs + Cd)
    (evth : vth = (Csum * pt - Cb * vb - q0) / Cg - Cd / Cg * vd) :
    (Cg * vth + Cb * vb + Cd * vd + q0) / (Cg + Cb + Cs + Cd) = pt := by
  subst evth eCsum
  field_simp
  ring

/-- The barrier potential differs from its threshold value by the gate overdrive vg − vth times the ratio of gate capacitance to total capacitance. -/
theorem barrier_potential_shift_eq_overdrive_mul_capacitance_ratio (Cg Cb Cs Cd vb q0 pt vg vd Csum psi vth : ℝ) (hCg : 0 < Cg) (hCb : 0 < Cb)
    (hCs : 0 < Cs) (hCd : 0 < Cd) (hvb : 0 < vb) (hq0 : 0 < q0) (hpt : 0 < pt) (hvg : 0 < vg)
    (hvd : 0 < vd) (eCsum : Csum = Cg + Cb + Cs + Cd)
    (epsi : psi = (Cg * vg + Cb * vb + Cd * vd + q0) / Csum)
    (evth : vth = (Csum * pt - Cb * vb - q0) / Cg - Cd / Cg * vd) :
    psi - pt = (vg - vth) * Cg / Csum := by
  subst evth epsi eCsum
  field_simp
  ring

/-- For an electron density that varies linearly from n0 to n1 over the flat region, the negative density gradient is (n0 − n1)/len. -/
theorem neg_density_gradient_of_linear_profile (y n0 n1 len : ℝ) (hy : 0 < y) (hn0 : 0 < n0) (hn1 : 0 < n1) (hlen : 0 < len) :
    -deriv (fun y ↦ n0 + (n1 - n0) * y / len) y = (n0 - n1) / len := by
  have hder : HasDerivAt (fun y ↦ n0 + (n1 - n0) * y / len) _ y :=
    (((hasDerivAt_id' _).const_mul (n1 - n0)).div_const len).const_add n0
  rw [hder.deriv]
  ring

/-- For the model current ln(1 + exp(uu))·(1 + b·vd·uu²), the output conductance is s times the transconductance plus b·uu²·ln(1 + exp(uu)). The last term is the derivative of the current with respect to the drain voltage at fixed overdrive. -/
theorem output_conductance_split_for_model_current (vg vd vt s b uu : ℝ) (hvg : 0 < vg) (hvd : 0 < vd) (hvt : 0 < vt) (hs : 0 < s)
    (hb : 0 < b) (euu : uu = vg - vt + s * vd) :
    deriv (fun vd ↦ log (1 + exp (vg - vt + s * vd)) * (1 + b * vd * (vg - vt + s * vd) ^ 2)) vd = s * deriv (fun vg ↦ log (1 + exp (vg - vt + s * vd)) * (1 + b * vd * (vg - vt + s * vd) ^ 2)) vg + b * uu ^ 2 * log (1 + exp uu) := by
  subst euu
  have hder1 : HasDerivAt (fun vd ↦ log (1 + exp (vg - vt + s * vd)) * (1 + b * vd * (vg - vt + s * vd) ^ 2)) _ vd :=
    (((((hasDerivAt_id' _).const_mul s).const_add (vg - vt)).exp.const_add 1).log (by positivity)).fun_mul ((((hasDerivAt_id' _).const_mul b).fun_mul ((((hasDerivAt_id' _).const_mul s).const_add (vg - vt)).fun_pow 2)).const_add 1)
  have hder2 : HasDerivAt (fun vg ↦ log (1 + exp (vg - vt + s * vd)) * (1 + b * vd * (vg - vt + s * vd) ^ 2)) _ vg :=
    (((((hasDerivAt_id' _).sub_const vt).add_const (s * vd)).exp.const_add 1).log (by positivity)).fun_mul ((((((hasDerivAt_id' _).sub_const vt).add_const (s * vd)).fun_pow 2).const_mul (b * vd)).const_add 1)
  rw [hder1.deriv, hder2.deriv]
  ring

end BarrierLoweringByTheDrainIn
